import Mathlib

/-!
# Carrier-induced frequency shift and gain in a directly modulated laser

A single-mode semiconductor laser has confinement factor Gc. In the first theorem, w is the optical angular frequency, Nc the carrier density above transparency and cl the speed of light. The modal index is n0 + a1·w − Gc·b1·Nc, the imaginary material index is q1·Nc (positive for gain), and b1/q1 is the linewidth enhancement factor.

In the other theorems, w is the angular frequency of the modulation and t the time. The photon density is St = Sb·(1 + m·cos(w·t)), with mean Sb and modulation index m. Gt is the uncompressed modal gain per unit time, ec the gain compression coefficient, tq the photon lifetime and Rs the spontaneous emission rate into the mode per volume. Gt is assumed to equal (1 + ec·St)·(1/tq + d ln S/dt − Rs/St).
-/

open Real

namespace CarrierInducedFrequencyShiftAndGain

/-- For the propagation constant k = w·(modal index)/cl, the ratio −(∂k/∂Nc)/(∂k/∂w) equals half the linewidth enhancement factor times the confinement factor, the group velocity 1/(∂k/∂w) and the derivative of the material power gain per length with respect to Nc. -/
theorem frequency_shift_per_carrier_eq_half_alpha_gain_slope (w Nc n0 a1 b1 q1 Gc cl : ℝ) (hw : 0 < w) (hNc : 0 < Nc) (hn0 : 0 < n0) (ha1 : 0 < a1)
    (hb1 : 0 < b1) (hq1 : 0 < q1) (hGc : 0 < Gc) (hcl : 0 < cl)
    (hne : deriv (fun w ↦ w * (n0 + a1 * w - Gc * b1 * Nc) / cl) w ≠ 0) :
    (-deriv (fun Nc ↦ w * (n0 + a1 * w - Gc * b1 * Nc) / cl) Nc) / deriv (fun w ↦ w * (n0 + a1 * w - Gc * b1 * Nc) / cl) w = b1 / q1 / 2 * Gc * (1 / deriv (fun w ↦ w * (n0 + a1 * w - Gc * b1 * Nc) / cl) w) * deriv (fun Nc ↦ 2 * w * q1 * Nc / cl) Nc := by
  have hder1 : HasDerivAt (fun Nc ↦ w * (n0 + a1 * w - Gc * b1 * Nc) / cl) _ Nc :=
    ((((hasDerivAt_id' _).const_mul (Gc * b1)).const_sub (n0 + a1 * w)).const_mul w).div_const cl
  have hder2 : HasDerivAt (fun w ↦ w * (n0 + a1 * w - Gc * b1 * Nc) / cl) _ w :=
    ((hasDerivAt_id' _).fun_mul ((((hasDerivAt_id' _).const_mul a1).const_add n0).sub_const (Gc * b1 * Nc))).div_const cl
  have hder3 : HasDerivAt (fun Nc ↦ 2 * w * q1 * Nc / cl) _ Nc :=
    ((hasDerivAt_id' _).const_mul (2 * w * q1)).div_const cl
  rw [hder1.deriv, hder2.deriv, hder3.deriv]
  field_simp

/-- With the assumed gain Gt, the sinusoidally modulated photon density satisfies the photon rate equation dS/dt = (Gt/(1 + ec·St) − 1/tq)·St + Rs. -/
theorem photon_balance_of_uncompressed_gain (w t Sb ec tq Rs m St Gt : ℝ) (hw : 0 < w) (ht : 0 < t) (hSb : 0 < Sb) (hec : 0 < ec)
    (htq : 0 < tq) (hRs : 0 < Rs) (hm : 0 < m) (hne : St ≠ 0) (hne1 : 1 + ec * St ≠ 0)
    (eSt : St = Sb * (1 + m * cos (w * t)))
    (eGt : Gt = (1 + ec * St) * (1 / tq + deriv (fun t ↦ log (Sb * (1 + m * cos (w * t)))) t - Rs / St)) :
    deriv (fun t ↦ Sb * (1 + m * cos (w * t))) t = (Gt / (1 + ec * St) - 1 / tq) * St + Rs := by
  subst eGt eSt
  have hder1 : HasDerivAt (fun t ↦ Sb * (1 + m * cos (w * t))) _ t :=
    ((((hasDerivAt_id' _).const_mul w).cos.const_mul m).const_add 1).const_mul Sb
  have hder2 : HasDerivAt (fun t ↦ log (Sb * (1 + m * cos (w * t)))) _ t :=
    (((((hasDerivAt_id' _).const_mul w).cos.const_mul m).const_add 1).const_mul Sb).log (by positivity)
  rw [hder1.deriv, hder2.deriv]
  grind

/-- For the sinusoidally modulated photon density, the excess of the uncompressed gain over the loss rate, Gt − 1/tq, equals the sum of the transient term d ln S/dt, the adiabatic term ec·St/tq, the spontaneous emission term −Rs/St and the cross term ec·(dS/dt − Rs). -/
theorem excess_gain_eq_chirp_terms (w t Sb ec tq Rs m St Gt : ℝ) (hw : 0 < w) (ht : 0 < t) (hSb : 0 < Sb) (hec : 0 < ec)
    (htq : 0 < tq) (hRs : 0 < Rs) (hm : 0 < m) (hne : St ≠ 0)
    (eSt : St = Sb * (1 + m * cos (w * t)))
    (eGt : Gt = (1 + ec * St) * (1 / tq + deriv (fun t ↦ log (Sb * (1 + m * cos (w * t)))) t - Rs / St)) :
    Gt - 1 / tq = deriv (fun t ↦ log (Sb * (1 + m * cos (w * t)))) t + ec * St / tq - Rs / St + ec * (deriv (fun t ↦ Sb * (1 + m * cos (w * t))) t - Rs) := by
  subst eGt eSt
  have hder1 : HasDerivAt (fun t ↦ log (Sb * (1 + m * cos (w * t)))) _ t :=
    (((((hasDerivAt_id' _).const_mul w).cos.const_mul m).const_add 1).const_mul Sb).log (by positivity)
  have hder2 : HasDerivAt (fun t ↦ Sb * (1 + m * cos (w * t))) _ t :=
    ((((hasDerivAt_id' _).const_mul w).cos.const_mul m).const_add 1).const_mul Sb
  rw [hder1.deriv, hder2.deriv]
  grind

end CarrierInducedFrequencyShiftAndGain
